import Mathlib

/-!
# Gas composition when etching GaAs with HCl, and the GaCl/GaCl₃ crossover

GaAs is etched by HCl in H₂. Gallium enters the ideal gas as GaCl or GaCl₃, in equilibrium through GaCl + 2 HCl ⇌ GaCl₃ + H₂; arsenic leaves as As₄. One mole of feed, with HCl mole fraction ys, takes up bs moles of GaAs, and f is the fraction of gaseous gallium present as GaCl₃. Each gallium atom thus consumes 1 + 2f molecules of HCl.

The gas then holds bs(1 − f) moles of GaCl, bs·f of GaCl₃, bs/4 of As₄, n_HCl = ys − bs(1 + 2f) of HCl and n_H₂ = 1 − ys + bs(1 + 2f)/2 of H₂, in total N moles. At total pressure P and standard pressure p₀, the chloride split depends on temperature and on a = p_HCl²/(p_H₂·p₀) = (P/p₀)·n_HCl²/(n_H₂·N). The crossover is f = 1/2, where both chlorides have equal pressure.
-/

open Real

namespace GasCompositionWhenEtchingGaasWith

/-- The chlorine in GaCl, GaCl₃ and the remaining HCl adds up to the ys moles of chlorine atoms in the feed. -/
theorem chlorine_balance (f bs ys : ℝ) (hf : 0 < f) (hbs : 0 < bs) (hys : 0 < ys) :
    bs * (1 - f) + 3 * bs * f + (ys - bs * (1 + 2 * f)) = ys := by
  ring

/-- The hydrogen in the remaining HCl and in H₂ adds up to the ys + 2(1 − ys) moles of hydrogen atoms in the feed. -/
theorem hydrogen_balance (f bs ys : ℝ) (hf : 0 < f) (hbs : 0 < bs) (hys : 0 < ys) :
    ys - bs * (1 + 2 * f) + 2 * (1 - ys + bs * (1 + 2 * f) / 2) = ys + 2 * (1 - ys) := by
  ring

/-- The amounts of GaCl, GaCl₃, As₄, HCl and H₂ sum to N = 1 + 3bs/4 − bs·f per mole of feed. -/
theorem total_moles_of_gas (f bs ys : ℝ) (hf : 0 < f) (hbs : 0 < bs) (hys : 0 < ys) :
    bs * (1 - f) + bs * f + bs / 4 + (ys - bs * (1 + 2 * f)) + (1 - ys + bs * (1 + 2 * f) / 2) = 1 + 3 * bs / 4 - bs * f := by
  ring

/-- At f = 1/2 and with nonzero denominators, the quotient n_HCl²/(n_H₂·N), which is a without its factor P/p₀, equals (ys − 2bs)²/[(1 − ys + bs)(1 + bs/4)]. -/
theorem hcl_hydrogen_quotient_at_crossover (bs ys : ℝ) (hbs : 0 < bs) (hys : 0 < ys)
    (hne : (1 - ys + bs * (1 + 2 * (1 / 2)) / 2) * (1 + 3 * bs / 4 - bs * (1 / 2)) ≠ 0)
    (hne1 : (1 - ys + bs) * (1 + bs / 4) ≠ 0) :
    (ys - bs * (1 + 2 * (1 / 2))) ^ 2 / ((1 - ys + bs * (1 + 2 * (1 / 2)) / 2) * (1 + 3 * bs / 4 - bs * (1 / 2))) = (ys - 2 * bs) ^ 2 / ((1 - ys + bs) * (1 + bs / 4)) := by
  ring

end GasCompositionWhenEtchingGaasWith
